import Mathlib

/-!
# Locating carbon in OCS by single and double isotopic substitution

Linear OCS is modelled as rigid point masses wO, wC, wS at axial positions xO, xC, xS (all positive), unchanged by isotopic substitution. The parent molecule has total mass Ms, centre of mass xcm and moment of inertia Js about xcm; zs and z1s are the signed carbon and sulfur coordinates from xcm. Substitution adds mass p at carbon or q at sulfur; mus = Ms·p/(Ms+p) is a reduced mass, and ds = q·z1s/(Ms+q).

Pierce's second difference is the moment change on carbon substitution in the sulfur-substituted molecule minus that in the parent. As a function of the parent's carbon coordinate s, it is (ma+ea)(s−da)² − ma·s². Here ma and ma+ea are the reduced masses for carbon substitution in the parent and the sulfur-substituted molecule, and da is the centre-of-mass shift on sulfur substitution; ma, ea and da are positive.
-/

open Real

namespace LocatingCarbonInOcsBySingle

/-- Adding mass p at carbon raises the moment of inertia, taken about each molecule's own centre of mass, by mus·zs². -/
theorem kraitchman_relation_for_carbon_substitution (wO wC wS xO xC xS p Ms xcm Js mus zs : ℝ) (hwO : 0 < wO) (hwC : 0 < wC) (hwS : 0 < wS)
    (hxO : 0 < xO) (hxC : 0 < xC) (hxS : 0 < xS) (hp : 0 < p) (eMs : Ms = wO + wC + wS)
    (excm : xcm = (wO * xO + wC * xC + wS * xS) / Ms)
    (eJs : Js = wO * (xO - xcm) ^ 2 + wC * (xC - xcm) ^ 2 + wS * (xS - xcm) ^ 2)
    (emus : mus = Ms * p / (Ms + p)) (ezs : zs = xC - xcm) :
    wO * (xO - (wO * xO + (wC + p) * xC + wS * xS) / (wO + (wC + p) + wS)) ^ 2 + (wC + p) * (xC - (wO * xO + (wC + p) * xC + wS * xS) / (wO + (wC + p) + wS)) ^ 2 + wS * (xS - (wO * xO + (wC + p) * xC + wS * xS) / (wO + (wC + p) + wS)) ^ 2 - Js = mus * zs ^ 2 := by
  subst ezs emus eJs excm eMs
  field_simp
  ring

/-- Adding mass q at sulfur raises the moment of inertia, taken about each molecule's own centre of mass, by the reduced mass Ms·q/(Ms+q) times z1s². -/
theorem kraitchman_relation_for_sulfur_substitution (wO wC wS xO xC xS q Ms xcm Js z1s : ℝ) (hwO : 0 < wO) (hwC : 0 < wC) (hwS : 0 < wS)
    (hxO : 0 < xO) (hxC : 0 < xC) (hxS : 0 < xS) (hq : 0 < q) (eMs : Ms = wO + wC + wS)
    (excm : xcm = (wO * xO + wC * xC + wS * xS) / Ms)
    (eJs : Js = wO * (xO - xcm) ^ 2 + wC * (xC - xcm) ^ 2 + wS * (xS - xcm) ^ 2)
    (ez1s : z1s = xS - xcm) :
    wO * (xO - (wO * xO + wC * xC + (wS + q) * xS) / (wO + wC + (wS + q))) ^ 2 + wC * (xC - (wO * xO + wC * xC + (wS + q) * xS) / (wO + wC + (wS + q))) ^ 2 + (wS + q) * (xS - (wO * xO + wC * xC + (wS + q) * xS) / (wO + wC + (wS + q))) ^ 2 - Js = Ms * q / (Ms + q) * z1s ^ 2 := by
  subst ez1s eJs excm eMs
  field_simp
  ring

/-- Adding mass q at sulfur moves the centre of mass by ds = q·z1s/(Ms+q). -/
theorem centre_of_mass_shift_on_sulfur_substitution (wO wC wS xO xC xS q Ms xcm z1s ds : ℝ) (hwO : 0 < wO) (hwC : 0 < wC) (hwS : 0 < wS)
    (hxO : 0 < xO) (hxC : 0 < xC) (hxS : 0 < xS) (hq : 0 < q) (eMs : Ms = wO + wC + wS)
    (excm : xcm = (wO * xO + wC * xC + wS * xS) / Ms) (ez1s : z1s = xS - xcm)
    (eds : ds = q * z1s / (Ms + q)) :
    (wO * xO + wC * xC + (wS + q) * xS) / (wO + wC + (wS + q)) - xcm = ds := by
  subst eds ez1s excm eMs
  field_simp
  ring

/-- The signed distance xC − xO from oxygen to carbon equals (1 + wC/wO)·zs + (wS/wO)·z1s. -/
theorem co_distance_from_carbon_and_sulfur_coordinates (wO wC wS xO xC xS Ms xcm z1s zs : ℝ) (hwO : 0 < wO) (hwC : 0 < wC) (hwS : 0 < wS)
    (hxO : 0 < xO) (hxC : 0 < xC) (hxS : 0 < xS) (eMs : Ms = wO + wC + wS)
    (excm : xcm = (wO * xO + wC * xC + wS * xS) / Ms) (ez1s : z1s = xS - xcm)
    (ezs : zs = xC - xcm) :
    (1 + wC / wO) * zs + wS / wO * z1s = xC - xO := by
  subst ezs ez1s excm eMs
  field_simp
  ring

/-- At s = 0, where carbon lies at the parent's centre of mass, the derivative of the second difference (ma+ea)(s−da)² − ma·s² with respect to s, at fixed ma, ea and da, is −2(ma+ea)·da. -/
theorem second_difference_slope_for_carbon_at_centre_of_mass (ma ea da : ℝ) (hma : 0 < ma) (hea : 0 < ea) (hda : 0 < da) :
    deriv (fun s ↦ (ma + ea) * (s - da) ^ 2 - ma * s ^ 2) 0 = (-2) * (ma + ea) * da := by
  have hder : HasDerivAt (fun s ↦ (ma + ea) * (s - da) ^ 2 - ma * s ^ 2) _ 0 :=
    ((((hasDerivAt_id' _).sub_const da).fun_pow 2).const_mul (ma + ea)).fun_sub (((hasDerivAt_id' _).fun_pow 2).const_mul ma)
  rw [hder.deriv]
  ring

end LocatingCarbonInOcsBySingle
